import Mathlib

/-!
# Depletion bias and critical thickness in a GaN/AlGaN/GaN polarisation superjunction

An undoped AlGaN layer between GaN layers carries fixed interface charges per area +ss (bottom) and −ss (top). Electrons at the bottom interface and holes at the top one are treated as sheets, with no field outside them and no other charge. The quasi-Fermi levels sit at the GaN band edges. At reverse bias V, both sheets then have the number density (ss − ep·(gg + V)/dd)/qq per area, where ep is the permittivity of the AlGaN, dd its thickness, gg the GaN gap energy divided by the elementary charge, and qq the elementary charge.

In the second theorem, fg is the same gap voltage, fd the thickness of the AlGaN layer, and fv the reverse bias at which its sheets are depleted. With interface charge and permittivity kept fixed, the critical thickness, below which there are no carriers at zero bias, is fg·fd/(fv + fg).
-/

open Real

namespace DepletionBiasAndCriticalThicknessIn

/-- At the reverse bias ss·dd/ep − gg, the sheet density of the carriers is zero. -/
theorem sheet_density_eq_zero_at_depletion_bias (ss ep dd gg qq : ℝ) (hss : 0 < ss) (hep : 0 < ep) (hdd : 0 < dd) (hgg : 0 < gg)
    (hqq : 0 < qq) :
    (ss - ep * (gg + (ss * dd / ep - gg)) / dd) / qq = 0 := by
  field_simp
  ring

/-- The derivative of the logarithm of the critical thickness with respect to the gap voltage fg, at fixed layer thickness and depletion bias, is fv/(fg·(fv + fg)). -/
theorem deriv_log_critical_thickness_wrt_gap_voltage (fg fd fv : ℝ) (hfg : 0 < fg) (hfd : 0 < fd) (hfv : 0 < fv) :
    deriv (fun fg ↦ log (fg * fd / (fv + fg))) fg = fv / (fg * (fv + fg)) := by
  have hder : HasDerivAt (fun fg ↦ log (fg * fd / (fv + fg))) _ fg :=
    (((hasDerivAt_id' _).mul_const fd).fun_div ((hasDerivAt_id' _).const_add fv) (by positivity)).log (by positivity)
  rw [hder.deriv]
  field_simp
  ring

end DepletionBiasAndCriticalThicknessIn
